import Mathlib

/-!
# Conversion loss of a pumped conductance with a shorted image

A memoryless channel of conductance g(t), varied periodically by a pump, converts a small signal to an intermediate frequency. The signal frequency is the sum of the pump and intermediate frequencies. All other sidebands, including the image, are short-circuited, and no sidebands coincide. Conversion loss is the available source power divided by the power delivered to the load.

GS and BS are the conductance and susceptance of the source, Gi and Bi those of the channel's signal port with the load connected. With g₀ the mean of g(t) and g₁ > 0 its Fourier coefficient at the pump frequency (half the amplitude of the fundamental), u = √(1 − (g₁/g₀)²). For a purely conductive load, x is the load conductance divided by g₀. With source and load both purely conductive and one of them fixed at u·g₀, y is the conductance of the other divided by g₀.
-/

open Real

namespace ConversionLossOfAPumpedConductance

/-- For positive conductances and susceptances, the ratio of available source power to power entering the signal port equals one plus a mismatch term. This term contains the squared difference of the conductances and the squared sum of the susceptances. -/
theorem source_power_ratio_eq_one_add_mismatch (GS Gi BS Bi : ℝ) (hGS : 0 < GS) (hGi : 0 < Gi) (hBS : 0 < BS) (hBi : 0 < Bi) :
    ((GS + Gi) ^ 2 + (BS + Bi) ^ 2) / (4 * GS * Gi) = 1 + ((GS - Gi) ^ 2 + (BS + Bi) ^ 2) / (4 * GS * Gi) := by
  field_simp
  ring

/-- For a purely conductive load, the ratio of power entering the signal port to power in the load can be written with a completed square, (√x − u/√x)², as the only part that depends on the load. -/
theorem load_power_ratio_eq_completed_square (x u : ℝ) (hx : 0 < x) (hu : 0 < u) (hne : (1 - u ^ 2) * x ≠ 0) (hne1 : 1 - u ^ 2 ≠ 0) :
    (1 + x) * (x + u ^ 2) / ((1 - u ^ 2) * x) = ((√x - u / √x) ^ 2 + (1 + u) ^ 2) / (1 - u ^ 2) := by
  field_simp
  rw [Real.sq_sqrt (by positivity)]
  ring

/-- With one termination fixed at u·g₀, the derivative of the conversion loss with respect to y, the scaled conductance of the other, is zero at y = u. -/
theorem deriv_conversion_loss_eq_zero_at_equal_terminations (u : ℝ) (hu : 0 < u) (hne : 4 * (1 - u ^ 2) * u * u ≠ 0) :
    deriv (fun y ↦ ((1 + u) * (1 + y) - (1 - u ^ 2)) ^ 2 / (4 * (1 - u ^ 2) * u * y)) u = 0 := by
  have hder : HasDerivAt (fun y ↦ ((1 + u) * (1 + y) - (1 - u ^ 2)) ^ 2 / (4 * (1 - u ^ 2) * u * y)) _ u :=
    (((((hasDerivAt_id' _).const_add 1).const_mul (1 + u)).sub_const (1 - u ^ 2)).fun_pow 2).fun_div ((hasDerivAt_id' _).const_mul (4 * (1 - u ^ 2) * u)) (by positivity)
  rw [hder.deriv]
  ring

/-- If the fraction (1 − u)/(1 + u) of the available signal power reaches the load, the remaining fraction is 2u/(1 + u). -/
theorem absorbed_fraction_eq (u : ℝ) (hu : 0 < u) :
    1 - (1 - u) / (1 + u) = 2 * u / (1 + u) := by
  field_simp
  ring

end ConversionLossOfAPumpedConductance
